import Mathlib

/-!
# Scattering in a truncated Coulomb potential: end values of a factor in the slope of the time integral

A boron ion scatters elastically off a resting silicon atom at impact parameter p. The potential is V(r) = C(1/r − 1/R) for r < R and zero beyond, with C > 0 and R > p. In the theorems, dl is δ, half the centre-of-mass deflection angle, and et is the angle η defined by cos η = p/R. The time integral τ is a length that helps locate where the ion's asymptotes cross. At fixed δ, the derivative of τ/p with respect to η is g·sin δ/(sin²(η + δ) cos η), where

g = 2 sin δ cos η − cos δ sin η − ρ(2 sin δ cos δ − sin η cos η),

ρ = L/sinh L and cosh L = cos δ/cos η. For δ < η < π/2, ρ lies between cos η/cos δ and 1. The theorems evaluate g at these two ends.
-/

open Real

namespace ScatteringInATruncatedCoulombPotential

/-- For positive η and δ with cos δ ≠ 0, the factor g with ρ replaced by cos η/cos δ equals −(sin η/cos δ)(cos²δ − cos²η). -/
theorem slope_factor_at_rho_eq_cos_ratio (et dl : ℝ) (het : 0 < et) (hdl : 0 < dl) (hne : cos dl ≠ 0) :
    2 * sin dl * cos et - cos dl * sin et - cos et / cos dl * (2 * sin dl * cos dl - sin et * cos et) = (-sin et) / cos dl * ((cos dl) ^ 2 - (cos et) ^ 2) := by
  field_simp
  ring

/-- For positive η and δ, the factor g with ρ replaced by 1 equals −(cos δ − cos η)(2 sin δ + sin η). -/
theorem slope_factor_at_rho_eq_one (et dl : ℝ) (het : 0 < et) (hdl : 0 < dl) :
    2 * sin dl * cos et - cos dl * sin et - (2 * sin dl * cos dl - sin et * cos et) = (-(cos dl - cos et)) * (2 * sin dl + sin et) := by
  ring

end ScatteringInATruncatedCoulombPotential
